import Mathlib

/-!
# Average rate and scallop depth of a time-multiplexed silicon etch with fixed dead time

A time-multiplexed silicon etch repeats deposition, breakthrough and etching, leaving one sidewall scallop per cycle. Silicon is removed only during the etch step, at constant vertical rate EE. The lateral scallop depth hh is cc times the depth etched per cycle, so the etch step lasts hh/(cc·EE). Deposition and breakthrough together take bb times as long. Each cycle also loses a fixed dead time tt to gas switching. These five parameters and the scale factor kk are positive.

Rsym is the average etch rate. Ret = EE/(1+bb) is the etch limit, the rate without dead time. Rsw = hh/(cc·tt) is the switching limit, one cycle's depth per dead time. xs is the ratio of active time (all three steps) to dead time, fs the dead fraction of a cycle, and hcr = cc·EE·tt/(1+bb) the crossover scallop depth.
-/

open Real

namespace AverageRateAndScallopDepthOf

/-- With an etch step of duration hh/(cc·EE), the depth etched per cycle divided by the cycle time equals the average rate EE·hh/((1+bb)·hh + cc·EE·tt). -/
theorem average_rate_from_depth_and_cycle_time (hh cc bb EE tt Rsym : ℝ) (hhh : 0 < hh) (hcc : 0 < cc) (hbb : 0 < bb) (hEE : 0 < EE)
    (htt : 0 < tt) (eRsym : Rsym = EE * hh / ((1 + bb) * hh + cc * EE * tt)) :
    EE * (hh / (cc * EE)) / ((1 + bb) * (hh / (cc * EE)) + tt) = Rsym := by
  subst eRsym
  field_simp

/-- The reciprocal of the average rate is the sum of the reciprocals of the etch limit and the switching limit. -/
theorem reciprocal_rate_eq_sum_of_reciprocal_limits (hh cc bb EE tt Ret Rsw Rsym : ℝ) (hhh : 0 < hh) (hcc : 0 < cc) (hbb : 0 < bb)
    (hEE : 0 < EE) (htt : 0 < tt) (eRet : Ret = EE / (1 + bb)) (eRsw : Rsw = hh / (cc * tt))
    (eRsym : Rsym = EE * hh / ((1 + bb) * hh + cc * EE * tt)) :
    1 / Rsym = 1 / Ret + 1 / Rsw := by
  subst eRsym eRsw eRet
  field_simp

/-- Multiplying the scallop depth and the dead time by the same positive factor leaves the average rate unchanged. -/
theorem rate_unchanged_by_scaling_scallop_depth_and_dead_time (hh cc bb EE tt kk Rsym : ℝ) (hhh : 0 < hh) (hcc : 0 < cc) (hbb : 0 < bb) (hEE : 0 < EE)
    (htt : 0 < tt) (hkk : 0 < kk) (eRsym : Rsym = EE * hh / ((1 + bb) * hh + cc * EE * tt)) :
    EE * (kk * hh) / ((1 + bb) * (kk * hh) + cc * EE * (kk * tt)) = Rsym := by
  subst eRsym
  field_simp

/-- Multiplying the scallop depth and the vertical etch rate by the same positive factor multiplies the average rate by that factor. -/
theorem rate_scales_with_scallop_depth_and_etch_rate_together (hh cc bb EE tt kk Rsym : ℝ) (hhh : 0 < hh) (hcc : 0 < cc) (hbb : 0 < bb) (hEE : 0 < EE)
    (htt : 0 < tt) (hkk : 0 < kk) (eRsym : Rsym = EE * hh / ((1 + bb) * hh + cc * EE * tt)) :
    kk * EE * (kk * hh) / ((1 + bb) * (kk * hh) + cc * (kk * EE) * tt) = kk * Rsym := by
  subst eRsym
  field_simp

/-- The switching limit divided by the etch limit equals xs, the ratio of active time to dead time. -/
theorem ratio_of_limits_eq_active_to_dead_ratio (hh cc bb EE tt Ret Rsw xs : ℝ) (hhh : 0 < hh) (hcc : 0 < cc) (hbb : 0 < bb)
    (hEE : 0 < EE) (htt : 0 < tt) (eRet : Ret = EE / (1 + bb)) (eRsw : Rsw = hh / (cc * tt))
    (exs : xs = (1 + bb) * hh / (cc * EE * tt)) :
    Rsw / Ret = xs := by
  subst exs eRsw eRet
  field_simp

/-- The average rate equals the etch limit times xs/(1+xs). -/
theorem rate_in_terms_of_active_to_dead_ratio (hh cc bb EE tt Ret Rsym xs : ℝ) (hhh : 0 < hh) (hcc : 0 < cc) (hbb : 0 < bb)
    (hEE : 0 < EE) (htt : 0 < tt) (eRet : Ret = EE / (1 + bb))
    (eRsym : Rsym = EE * hh / ((1 + bb) * hh + cc * EE * tt))
    (exs : xs = (1 + bb) * hh / (cc * EE * tt)) :
    Rsym = Ret * xs / (1 + xs) := by
  subst exs eRsym eRet
  field_simp
  ring

/-- The dead time divided by the cycle time equals 1/(1+xs). -/
theorem dead_fraction_in_terms_of_active_to_dead_ratio (hh cc bb EE tt xs fs : ℝ) (hhh : 0 < hh) (hcc : 0 < cc) (hbb : 0 < bb) (hEE : 0 < EE)
    (htt : 0 < tt) (exs : xs = (1 + bb) * hh / (cc * EE * tt)) (efs : fs = 1 / (1 + xs)) :
    tt / ((1 + bb) * (hh / (cc * EE)) + tt) = fs := by
  subst efs exs
  field_simp
  ring

/-- The switching limit is 1 + xs times the average rate, so it is too high by the fraction xs. -/
theorem relative_error_of_switching_limit (hh cc bb EE tt Rsw Rsym xs : ℝ) (hhh : 0 < hh) (hcc : 0 < cc) (hbb : 0 < bb)
    (hEE : 0 < EE) (htt : 0 < tt) (eRsw : Rsw = hh / (cc * tt))
    (eRsym : Rsym = EE * hh / ((1 + bb) * hh + cc * EE * tt))
    (exs : xs = (1 + bb) * hh / (cc * EE * tt)) :
    Rsw / Rsym = 1 + xs := by
  subst exs eRsym eRsw
  field_simp
  ring

/-- The two-term smooth-wall approximation Rsw·(1 − xs) is 1 − xs² times the average rate, so it is too low by the fraction xs². -/
theorem relative_error_of_two_term_smooth_wall_rate (hh cc bb EE tt Rsw Rsym xs : ℝ) (hhh : 0 < hh) (hcc : 0 < cc) (hbb : 0 < bb)
    (hEE : 0 < EE) (htt : 0 < tt) (eRsw : Rsw = hh / (cc * tt))
    (eRsym : Rsym = EE * hh / ((1 + bb) * hh + cc * EE * tt))
    (exs : xs = (1 + bb) * hh / (cc * EE * tt)) :
    Rsw * (1 - xs) / Rsym = 1 - xs ^ 2 := by
  subst exs eRsym eRsw
  field_simp
  ring

/-- The etch limit is 1 + 1/xs times the average rate, so it is too high by the fraction 1/xs. -/
theorem relative_error_of_etch_limit (hh cc bb EE tt Ret Rsym xs : ℝ) (hhh : 0 < hh) (hcc : 0 < cc) (hbb : 0 < bb)
    (hEE : 0 < EE) (htt : 0 < tt) (eRet : Ret = EE / (1 + bb))
    (eRsym : Rsym = EE * hh / ((1 + bb) * hh + cc * EE * tt))
    (exs : xs = (1 + bb) * hh / (cc * EE * tt)) :
    Ret / Rsym = 1 + 1 / xs := by
  subst exs eRsym eRet
  field_simp

/-- The two-term rough-wall approximation Ret·(1 − 1/xs) is 1 − 1/xs² times the average rate, so it is too low by the fraction 1/xs². -/
theorem relative_error_of_two_term_rough_wall_rate (hh cc bb EE tt Ret Rsym xs : ℝ) (hhh : 0 < hh) (hcc : 0 < cc) (hbb : 0 < bb)
    (hEE : 0 < EE) (htt : 0 < tt) (eRet : Ret = EE / (1 + bb))
    (eRsym : Rsym = EE * hh / ((1 + bb) * hh + cc * EE * tt))
    (exs : xs = (1 + bb) * hh / (cc * EE * tt)) :
    Ret * (1 - 1 / xs) / Rsym = 1 - 1 / xs ^ 2 := by
  subst exs eRsym eRet
  field_simp
  ring

/-- At the crossover scallop depth hcr, the average rate is half the etch limit. -/
theorem rate_at_crossover_eq_half_etch_limit (cc bb EE tt Ret hcr : ℝ) (hcc : 0 < cc) (hbb : 0 < bb) (hEE : 0 < EE) (htt : 0 < tt)
    (eRet : Ret = EE / (1 + bb)) (ehcr : hcr = cc * EE * tt / (1 + bb)) :
    EE * hcr / ((1 + bb) * hcr + cc * EE * tt) = Ret / 2 := by
  subst ehcr eRet
  field_simp
  ring

end AverageRateAndScallopDepthOf
